import Mathlib

/-!
# Algebraic steps in averaging a quadrupole coupling over free rotation and a weakly hindered bend

A linear subunit with one quadrupolar nucleus librates, with moment of inertia I, in the rigid frame of a complex. The partner leaves its axial coupling χ₀ unchanged. To first order, the coupling along the inertial axis a is χ₀⟨P₂⟩, where P₂ = (3cos²θ − 1)/2 and θ is the tilt from a.

For a free rotor, jq is the angular momentum quantum number j and mq its projection m on a, both treated as real. Spherical harmonics give ⟨cos²θ⟩ = A(j)² + A(j+1)², with A(j)² = (j²−m²)/(4j²−1).

In the potential k(1 − cos θ), ep is ε = ħ/√(kI), and λ = 2kI/ħ² = 2/ε² is the dimensionless potential strength. For small λ, the ground state has ⟨P₂⟩ = λ²/18 to leading order. Both averages are taken as given.
-/

open Real

namespace AlgebraicStepsInAveragingAQuadrupole

/-- For j > 0 and nonzero denominators, the free-rotor expression ⟨P₂⟩ = [3(A(j)² + A(j+1)²) − 1]/2 equals [j(j + 1) − 3m²]/[(2j − 1)(2j + 3)]. -/
theorem free_rotor_p2_closed_form (jq mq : ℝ) (hjq : 0 < jq) (hne : 4 * jq ^ 2 - 1 ≠ 0) (hne1 : 4 * (jq + 1) ^ 2 - 1 ≠ 0)
    (hne2 : (2 * jq - 1) * (2 * jq + 3) ≠ 0) :
    (3 * ((jq ^ 2 - mq ^ 2) / (4 * jq ^ 2 - 1) + ((jq + 1) ^ 2 - mq ^ 2) / (4 * (jq + 1) ^ 2 - 1)) - 1) / 2 = (jq * (jq + 1) - 3 * mq ^ 2) / ((2 * jq - 1) * (2 * jq + 3)) := by
  grind

/-- With λ = 2/ε² and ε > 0, the leading weak-potential term λ²/18 of ⟨P₂⟩ equals 2/(9ε⁴). -/
theorem weak_potential_p2_leading_term_in_epsilon (ep : ℝ) (hep : 0 < ep) :
    (2 / ep ^ 2) ^ 2 / 18 = 2 / (9 * ep ^ 4) := by
  ring

end AlgebraicStepsInAveragingAQuadrupole
